import Mathlib

/-!
# Stability of steady sliding with contact ageing

A slider is pulled over a surface through a spring of stiffness k, whose far end moves at constant speed U. The constant normal force is W. At sliding speed V and contact age th, the friction force is W·(a·ln V + b·ln th + const), and the age obeys dth/dt = 1 − V·th/D, where D is the slip distance over which contacts forget their past.

In the speed step, the speed is switched from V1 to V2 and then held; x is the slip since the switch and thx the contact age at x. The motion under the spring is first quasistatic, with spring force equal to friction. Then a slider mass m is included, with scaled stiffness kap = k·D/W and scaled mass eps = m·U²/(W·D). Linear disturbances growing as exp(s·U·t/D) then obey eps·s³ + (eps + a)·s² + (a + kap − b)·s + kap = 0.
-/

open Real

namespace StabilityOfSteadySlidingWithContact

/-- After a switch of the sliding speed from V1 to V2, the contact age D/V2 + (D/V1 − D/V2)·exp(−x/D) satisfies the ageing law at every slip x > 0. -/
theorem contact_age_after_speed_step_satisfies_ageing_law (D V1 V2 x thx : ℝ) (hD : 0 < D) (hV1 : 0 < V1) (hV2 : 0 < V2) (hx : 0 < x)
    (ethx : thx = D / V2 + (D / V1 - D / V2) * exp ((-x) / D)) :
    V2 * deriv (fun x ↦ D / V2 + (D / V1 - D / V2) * exp ((-x) / D)) x = 1 - V2 * thx / D := by
  subst ethx
  have hder : HasDerivAt (fun x ↦ D / V2 + (D / V1 - D / V2) * exp ((-x) / D)) _ x :=
    (((hasDerivAt_id' _).fun_neg.div_const D).exp.const_mul (D / V1 - D / V2)).const_add (D / V2)
  rw [hder.deriv]
  field_simp
  ring

/-- For the spring stiffness W·(b − a)/D, the Jacobian of the quasistatic equations of motion for speed and contact age has zero trace at steady sliding, where V = U and th = D/U. -/
theorem jacobian_trace_zero_at_critical_stiffness (a b U D W : ℝ) (ha : 0 < a) (hb : 0 < b) (hU : 0 < U) (hD : 0 < D) (hW : 0 < W) :
    deriv (fun V ↦ V / a * (W * (b - a) / D * (U - V) / W - b * (1 - V * (D / U) / D) / (D / U))) U + deriv (fun th ↦ 1 - U * th / D) (D / U) = 0 := by
  have hder1 : HasDerivAt (fun V ↦ V / a * (W * (b - a) / D * (U - V) / W - b * (1 - V * (D / U) / D) / (D / U))) _ U :=
    ((hasDerivAt_id' _).div_const a).fun_mul (((((hasDerivAt_id' _).const_sub U).const_mul (W * (b - a) / D)).div_const W).fun_sub ((((((hasDerivAt_id' _).mul_const (D / U)).div_const D).const_sub 1).const_mul b).div_const (D / U)))
  have hder2 : HasDerivAt (fun th ↦ 1 - U * th / D) _ (D / U) :=
    (((hasDerivAt_id' _).const_mul U).div_const D).const_sub 1
  rw [hder1.deriv, hder2.deriv]
  field_simp
  ring

/-- For the cubic with slider mass, the Routh–Hurwitz difference (eps + a)·(a + kap − b) − eps·kap equals a times the difference between the scaled stiffness kap and (b − a)·(1 + eps/a). -/
theorem routh_hurwitz_difference_with_mass (a b kap eps : ℝ) (ha : 0 < a) (hb : 0 < b) (hkap : 0 < kap) (heps : 0 < eps) :
    (eps + a) * (a + kap - b) - eps * kap = a * (kap - (b - a) * (1 + eps / a)) := by
  field_simp
  ring

end StabilityOfSteadySlidingWithContact
